import Mathlib

/-!
# Gold colloids attaching to an alumina pore wall: energy barrier and removal along the pore

Dilute gold spheres of radius a in an aqueous 1:1 electrolyte flow through a cylindrical alumina pore. At sphere–wall gap h, the model energy is screened double-layer repulsion plus van der Waals attraction: U = Bs·exp(−κh) − Aa/(6h), with repulsion amplitude Bs > 0, inverse Debye length κ and Hamaker constant A. With the scaled gap x = κh > 0 and λ = Aaκ/(6Bs), U = Bs·(exp(−x) − λ/x). Stationary points satisfy λ = x²·exp(−x); one with x < 2 is the barrier maximum.

The pore has radius Rs, the mean flow velocity is us, and z is the distance from the inlet. The attachment velocity ks is the particle flux to the wall divided by the core number density n. With n uniform over each cross-section and axial diffusion omitted, the steady balance is π·Rs²·us·dn/dz = −2π·Rs·ks·n.
-/

open Real

namespace GoldColloidsAttachingToAnAlumina

/-- The function x²·exp(−x), the value of λ for which the energy is stationary at scaled gap x, has derivative x(2 − x)·exp(−x) for x > 0. -/
theorem deriv_stationary_lambda (x : ℝ) (hx : 0 < x) :
    deriv (fun x ↦ x ^ 2 * exp (-x)) x = x * (2 - x) * exp (-x) := by
  have hder : HasDerivAt (fun x ↦ x ^ 2 * exp (-x)) _ x :=
    ((hasDerivAt_id' _).fun_pow 2).fun_mul (hasDerivAt_id' _).fun_neg.exp
  rw [hder.deriv]
  ring

/-- With the stationarity condition λ = x²·exp(−x) substituted, the interaction energy Bs·(exp(−x) − λ/x) equals Bs·exp(−x)·(1 − x). -/
theorem energy_at_stationary_point (x Bs : ℝ) (hx : 0 < x) (hBs : 0 < Bs) :
    Bs * (exp (-x) - x ^ 2 * exp (-x) / x) = Bs * exp (-x) * (1 - x) := by
  field_simp

/-- The derivative of the stationary energy Bs·exp(−x)·(1 − x) with respect to the position x of the stationary point equals −Bs/x times the derivative of λ = x²·exp(−x) with respect to x. -/
theorem deriv_stationary_energy_eq_factor_mul_deriv_lambda (x Bs : ℝ) (hx : 0 < x) (hBs : 0 < Bs) :
    deriv (fun x ↦ Bs * exp (-x) * (1 - x)) x = (-(Bs / x)) * deriv (fun x ↦ x ^ 2 * exp (-x)) x := by
  have hder1 : HasDerivAt (fun x ↦ Bs * exp (-x) * (1 - x)) _ x :=
    ((hasDerivAt_id' _).fun_neg.exp.const_mul Bs).fun_mul ((hasDerivAt_id' _).const_sub 1)
  have hder2 : HasDerivAt (fun x ↦ x ^ 2 * exp (-x)) _ x :=
    ((hasDerivAt_id' _).fun_pow 2).fun_mul (hasDerivAt_id' _).fun_neg.exp
  rw [hder1.deriv, hder2.deriv]
  field_simp
  ring

/-- The density relative to its inlet value, exp(−2·ks·z/(Rs·us)), satisfies the steady balance between transport by the flow and uptake by the wall for z > 0. -/
theorem exponential_density_satisfies_pore_balance (ks Rs us z : ℝ) (hks : 0 < ks) (hRs : 0 < Rs) (hus : 0 < us) (hz : 0 < z) :
    π * Rs ^ 2 * us * deriv (fun z ↦ exp ((-2) * ks * z / (Rs * us))) z = (-2) * π * Rs * ks * exp ((-2) * ks * z / (Rs * us)) := by
  have hder : HasDerivAt (fun z ↦ exp ((-2) * ks * z / (Rs * us))) _ z :=
    (((hasDerivAt_id' _).const_mul ((-2) * ks)).div_const (Rs * us)).exp
  rw [hder.deriv]
  field_simp

end GoldColloidsAttachingToAnAlumina
